import Mathlib

/-!
# Rate control and centred reaction orders in ammonia decomposition

NH₃ decomposes on a surface of equal sites, each empty or holding one N or H atom, without interactions. Adsorbed N and H are in equilibrium with the ideal gases NH₃ and H₂. The slow step, without reverse, joins two adsorbed N atoms to N₂.

uA and uH are the chemical potentials of NH₃ and H₂, and gT, gN and gH the free energies of the transition state of the slow step, adsorbed N and adsorbed H, all divided by RT, with the empty site as zero of free energy. The rate r per site is in units of k_BT/h.

For a measured order in one gas, its pressure is multiplied and divided by a factor f > 1, with the other pressure fixed. y1 and y2 are the natural logarithms of the rates in s⁻¹ at the higher and the lower pressure, and L = ln f.
-/

open Real

namespace RateControlAndCentredReactionOrders

/-- The degree of rate control of the transition state, −∂ln r/∂gT with the other free energies and the chemical potentials held fixed, is 1. -/
theorem transition_state_degree_of_rate_control_eq_one (uA uH gT gN gH : ℝ) :
    -deriv (fun gT ↦ log (exp (2 * uA - 3 * uH - gT) * (1 / (1 + exp (uA - 3 * uH / 2 - gN) + exp (uH / 2 - gH))) ^ 2)) gT = 1 := by
  have hder : HasDerivAt (fun gT ↦ log (exp (2 * uA - 3 * uH - gT) * (1 / (1 + exp (uA - 3 * uH / 2 - gN) + exp (uH / 2 - gH))) ^ 2)) _ gT :=
    (((hasDerivAt_id' _).const_sub (2 * uA - 3 * uH)).exp.mul_const ((1 / (1 + exp (uA - 3 * uH / 2 - gN) + exp (uH / 2 - gH))) ^ 2)).log (by positivity)
  rw [hder.deriv]
  field_simp

/-- For two rates above 1 s⁻¹, the squares of the partial derivatives of the centred reaction order (y1 − y2)/(2L) with respect to y1 and y2 add up to 1/(2L²). -/
theorem sum_sq_sensitivities_of_centred_order_of_log_rates_pos (y1 y2 L : ℝ) (hy1 : 0 < y1) (hy2 : 0 < y2) (hL : 0 < L) :
    (deriv (fun y1 ↦ (y1 - y2) / (2 * L)) y1) ^ 2 + (deriv (fun y2 ↦ (y1 - y2) / (2 * L)) y2) ^ 2 = 1 / (2 * L ^ 2) := by
  have hder1 : HasDerivAt (fun y1 ↦ (y1 - y2) / (2 * L)) _ y1 :=
    ((hasDerivAt_id' _).sub_const y2).div_const (2 * L)
  have hder2 : HasDerivAt (fun y2 ↦ (y1 - y2) / (2 * L)) _ y2 :=
    ((hasDerivAt_id' _).const_sub y1).div_const (2 * L)
  rw [hder1.deriv, hder2.deriv]
  ring

end RateControlAndCentredReactionOrders
